import Mathlib

/-!
# Dynamical quadrupole in the diamond structure: twofold rotations and lattice constant

In a diamond-structure crystal, Qᵦᵧ is the second moment, in units of the elementary charge e, of the charge induced per unit displacement of one atom along x. The atom's displacement along x is ex, and (nx, ny, nz) is the direction of the phonon wavevector. The quadrupole term is pq = ½ ex Σ Qᵦᵧ nᵦ nᵧ, so t1, t2, t3 are ½Qxx, ½Qyy, ½Qzz and t4, t5, t6 are Qyz, Qxz, Qxy. Its average over the identity and the three twofold rotations about the cubic axes is pav.

With Q = Qyz, the second theorem uses Q = As · es · al³. Here al is the cubic lattice constant, es the high-frequency relative dielectric constant, and As = ε₀A/(4e²). A is an electron's quadrupole potential energy per unit u when the two atoms move by +u and −u along z and the wavevector points along [110].
-/

open Real

namespace DynamicalQuadrupoleInTheDiamondStructure

/-- Averaging the quadrupole term for a displacement along x over the identity and the three twofold rotations about the cubic axes leaves only the yz term, t4 · ex · ny · nz. -/
theorem twofold_average_of_quadrupole_term_keeps_only_yz (ex nx ny nz t1 t2 t3 t4 t5 t6 pq pav : ℝ)
    (epq : pq = ex * (t1 * nx ^ 2 + t2 * ny ^ 2 + t3 * nz ^ 2 + t4 * ny * nz + t5 * nx * nz + t6 * nx * ny))
    (epav : pav = (pq + ex * (t1 * nx ^ 2 + t2 * (-ny) ^ 2 + t3 * (-nz) ^ 2 + t4 * (-ny) * (-nz) + t5 * nx * (-nz) + t6 * nx * (-ny)) + (-ex) * (t1 * (-nx) ^ 2 + t2 * ny ^ 2 + t3 * (-nz) ^ 2 + t4 * ny * (-nz) + t5 * (-nx) * (-nz) + t6 * (-nx) * ny) + (-ex) * (t1 * (-nx) ^ 2 + t2 * (-ny) ^ 2 + t3 * nz ^ 2 + t4 * (-ny) * nz + t5 * (-nx) * nz + t6 * (-nx) * (-ny))) / 4) :
    pav = t4 * ex * ny * nz := by
  subst epav epq
  ring

/-- For Q = As · es · al³ with positive factors, the derivative of log Q with respect to the lattice constant al, at fixed As and es, multiplied by al, is 3. -/
theorem log_derivative_of_quadrupole_in_lattice_constant_eq_three (As es al : ℝ) (hAs : 0 < As) (hes : 0 < es) (hal : 0 < al) :
    deriv (fun al ↦ log (As * es * al ^ 3)) al * al = 3 := by
  have hder : HasDerivAt (fun al ↦ log (As * es * al ^ 3)) _ al :=
    (((hasDerivAt_id' _).fun_pow 3).const_mul (As * es)).log (by positivity)
  rw [hder.deriv]
  field_simp
  ring

end DynamicalQuadrupoleInTheDiamondStructure
